import Mathlib

/-!
# Half-pitch factor and image contrast of a coherently imaged grating

A thin line-space grating is illuminated by one monochromatic plane wave of wavelength λ, tilted across the lines, and imaged by an aberration-free lens of numerical aperture NA. The undiffracted wave has the pupil sine s₀, with |s₀| ≤ NA, and v = |s₀|/NA is the relative tilt. The smallest resolved pitch is p_min = λ/(NA + |s₀|). The half-pitch factor k₁, defined by p_min/2 = k₁ λ/NA, is then 1/(2(1 + v)).

At this pitch and with tilted illumination, the zero order and one first order pass the lens. Their amplitudes in the image are a (zero order) and b (first order), for an incident wave of amplitude 1. The image intensity varies between I_max = (a + b)² and I_min = (a − b)², and the contrast is (I_max − I_min)/(I_max + I_min).
-/

open Real

namespace HalfPitchFactorAndImageContrast

/-- For relative tilt v > 0, the derivative of the half-pitch factor 1/(2(1 + v)) with respect to v is −1/(2(1 + v)²). -/
theorem deriv_half_pitch_factor_wrt_relative_tilt (v : ℝ) (hv : 0 < v) :
    deriv (fun v ↦ 1 / (2 * (1 + v))) v = (-1) / (2 * (1 + v) ^ 2) := by
  have hder : HasDerivAt (fun v ↦ 1 / (2 * (1 + v))) _ v :=
    (hasDerivAt_const _ 1).fun_div (((hasDerivAt_id' _).const_add 1).const_mul 2) (by positivity)
  rw [hder.deriv]
  field_simp
  ring

/-- For an image intensity with maximum (a + b)² and minimum (a − b)², the contrast equals 2ab/(a² + b²). -/
theorem two_order_contrast_eq (a b : ℝ) (ha : 0 < a) (hb : 0 < b) (hne : (a + b) ^ 2 + (a - b) ^ 2 ≠ 0) :
    ((a + b) ^ 2 - (a - b) ^ 2) / ((a + b) ^ 2 + (a - b) ^ 2) = 2 * a * b / (a ^ 2 + b ^ 2) := by
  field_simp
  ring

end HalfPitchFactorAndImageContrast
